import Mathlib

/-!
# Padé approximants to the polarizability and a vibrational line below the fitting window

In atomic units, a ground-state molecule's undamped electronic polarizability at imaginary frequency iu is α = Σ p_j/(1 + z·x_j), where z = u², x_j = 1/ω_j² and p_j = f_j·x_j, with excitation energies ω_j and positive oscillator strengths f_j. M0, M1, M2 are the moments Σ p_j·x_j^k for k = 0, 1, 2, so α = M0 − M1·z + M2·z² − …. Its Padé approximants are L = M0/(1 + z·M1/M0) and U = M0 − M1·z/(1 + z·M2/M1). The variable x stands for one x_j, and a is an expansion point.

The moments are estimated by fitting a quadratic in y = ω² to readings at three real frequencies whose squares are t1, t2, t3. A vibrational line of oscillator strength g far below these frequencies adds −g/y to the polarizability, to leading order.
-/

open Real

namespace PadApproximantsToThePolarizabilityAnd

/-- For positive z, x and a, the factor 1/(1 + z·x) of one line equals its first-order expansion in x about a plus the exact remainder z²(x − a)²/((1 + z·a)²(1 + z·x)). -/
theorem line_factor_expansion_with_remainder (z x a : ℝ) (hz : 0 < z) (hx : 0 < x) (ha : 0 < a) :
    1 / (1 + z * x) = 1 / (1 + z * a) - z * (x - a) / (1 + z * a) ^ 2 + z ^ 2 * (x - a) ^ 2 / ((1 + z * a) ^ 2 * (1 + z * x)) := by
  field_simp
  ring

/-- The derivative of the [0/1] approximant L with respect to z at z = 0 is −M1. -/
theorem lower_pade_slope_at_zero (M0 M1 : ℝ) (hM0 : 0 < M0) (hM1 : 0 < M1) (hne : 1 + 0 * M1 / M0 ≠ 0) :
    deriv (fun z ↦ M0 / (1 + z * M1 / M0)) 0 = -M1 := by
  have hder : HasDerivAt (fun z ↦ M0 / (1 + z * M1 / M0)) _ 0 :=
    (hasDerivAt_const _ M0).fun_div ((((hasDerivAt_id' _).mul_const M1).div_const M0).const_add 1) (by positivity)
  rw [hder.deriv]
  field_simp
  ring

/-- The derivative of the [1/1] approximant U with respect to z at z = 0 is −M1. -/
theorem upper_pade_slope_at_zero (M0 M1 M2 : ℝ) (hM0 : 0 < M0) (hM1 : 0 < M1) (hM2 : 0 < M2) (hne : 1 + 0 * M2 / M1 ≠ 0) :
    deriv (fun z ↦ M0 - M1 * z / (1 + z * M2 / M1)) 0 = -M1 := by
  have hder : HasDerivAt (fun z ↦ M0 - M1 * z / (1 + z * M2 / M1)) _ 0 :=
    (((hasDerivAt_id' _).const_mul M1).fun_div ((((hasDerivAt_id' _).mul_const M2).div_const M1).const_add 1) (by positivity)).const_sub M0
  rw [hder.deriv]
  ring

/-- For positive z and positive moments, the gap U − L equals M1·D·z²/((M0 + M1·z)(M1 + M2·z)), where D = M0·M2 − M1² is the Hankel determinant. -/
theorem pade_gap_in_terms_of_hankel_determinant (z M0 M1 M2 : ℝ) (hz : 0 < z) (hM0 : 0 < M0) (hM1 : 0 < M1) (hM2 : 0 < M2) :
    M0 - M1 * z / (1 + z * M2 / M1) - M0 / (1 + z * M1 / M0) = M1 * (M0 * M2 - M1 ^ 2) * z ^ 2 / ((M0 + M1 * z) * (M1 + M2 * z)) := by
  field_simp
  ring

/-- The interpolant −(g/y)[1 − (1 − y/t1)(1 − y/t2)(1 − y/t3)] of the leading vibrational term equals the quadratic −g(e1 − e2·y + e3·y²). Here e1 = 1/t1 + 1/t2 + 1/t3, e2 = 1/(t1·t2) + 1/(t1·t3) + 1/(t2·t3) and e3 = 1/(t1·t2·t3). -/
theorem vibrational_term_interpolant_is_quadratic (y g t1 t2 t3 : ℝ) (hy : 0 < y) (hg : 0 < g) (ht1 : 0 < t1) (ht2 : 0 < t2) (ht3 : 0 < t3) :
    (-(g / y)) * (1 - (1 - y / t1) * (1 - y / t2) * (1 - y / t3)) = (-g) * (1 / t1 + 1 / t2 + 1 / t3 - (1 / (t1 * t2) + 1 / (t1 * t3) + 1 / (t2 * t3)) * y + y ^ 2 / (t1 * t2 * t3)) := by
  field_simp
  ring

end PadApproximantsToThePolarizabilityAnd
